import Mathlib

/-!
# Spin coating of a polymer solution: concentration rate and a late-drying bound

A thin, flat layer of a Newtonian polymer solution (density ρ) thins on a wafer spinning at angular speed ω, while solvent evaporates at a constant rate. Volumes are additive and the composition is uniform through the layer.

In the first theorem, u is the polymer volume fraction, H the layer thickness, y the viscosity, K = 2ρω²/3, and ev the solvent volume evaporated per unit area and time.

The second theorem concerns the integral of 1/(c⁴η(c)) over the polymer volume fraction c, from its initial value c₀ to 1. The viscosity η is proportional to cᵐ up to c₁ and at least η(c₁) above it. There, u = (c₀/c₁)^(m+3), and contributions are measured relative to the integral from c₀ to infinity with the power law continued.
-/

open Real

namespace SpinCoatingOfAPolymerSolution

/-- The quotient rule for polymer volume per area divided by thickness, with the rates of both quantities inserted, gives ev·u/H as the rate of change of the polymer volume fraction. The flow terms cancel. -/
theorem polymer_fraction_rate_eq_evaporation_term (u H y K ev : ℝ) (hu : 0 < u) (hH : 0 < H) (hy : 0 < y) (hK : 0 < K) (hev : 0 < ev) :
    (-K) * u * H ^ 3 / y / H - u * H / H ^ 2 * ((-K) * H ^ 3 / y - ev) = ev * u / H := by
  field_simp
  ring

/-- The relative contribution 1 − u from the power-law range and the upper bound (m + 3)u/3 for the range above c₁ add up to 1 + mu/3. -/
theorem sum_of_power_law_part_and_late_drying_bound (u m : ℝ) (hu : 0 < u) (hm : 0 < m) :
    1 - u + (m + 3) * u / 3 = 1 + m * u / 3 := by
  ring

end SpinCoatingOfAPolymerSolution
